import Mathlib

/-!
# Printed width of a narrow dark line in projection lithography

A lithographic image has a dark line, and the line prints where the intensity, in units of the clear-area intensity, lies below a threshold. Across the line the intensity is taken as a parabola about its minimum. Cv is the second derivative of the intensity with respect to position at the centre, dl the threshold minus the minimum intensity, and Wp = √(8·dl/Cv) the full printed width.

The second theorem concerns the image of a long opaque line on a thin mask, under coherent light at normal incidence, in focus and without aberrations. Here v = π·NA·d/λ, with mask line width d, numerical aperture NA and vacuum wavelength λ. The amplitude at the line's centre is 1 − (2/π)·Si(v), where the sine integral Si has the derivative sin v / v. The symbol gv stands for (sin v − v·cos v)/v².
-/

open Real

namespace PrintedWidthOfANarrowDark

/-- At fixed Cv, the derivative of the printed width √(8·dl/Cv) with respect to the threshold excess dl is 4/(Cv·Wp). -/
theorem deriv_printed_width_wrt_threshold_excess (dl Cv Wp : ℝ) (hdl : 0 < dl) (hCv : 0 < Cv) (eWp : Wp = √(8 * dl / Cv)) :
    deriv (fun dl ↦ √(8 * dl / Cv)) dl = 4 / (Cv * Wp) := by
  subst eWp
  have hder : HasDerivAt (fun dl ↦ √(8 * dl / Cv)) _ dl :=
    (((hasDerivAt_id' _).const_mul 8).div_const Cv).sqrt (by positivity)
  rw [hder.deriv]
  ring

/-- For positive v, the derivative of sin v / v with respect to the scaled mask line width v is −gv. -/
theorem deriv_sin_div_self_eq_neg_gv (v gv : ℝ) (hv : 0 < v) (egv : gv = (sin v - v * cos v) / v ^ 2) :
    deriv (fun v ↦ sin v / v) v = -gv := by
  subst egv
  have hder : HasDerivAt (fun v ↦ sin v / v) _ v :=
    (hasDerivAt_id' _).sin.fun_div (hasDerivAt_id' _) (by positivity)
  rw [hder.deriv]
  ring

end PrintedWidthOfANarrowDark
